import Mathlib

/-!
# Drift of cylindrical and spherical voids under an electric current

An insulating void of radius a, a sphere or a cylinder through a film of thickness hh, lies in an unbounded, current-carrying metal. Atoms move only by surface diffusion, with volume flux Ms times the tangential electron wind force; Ms = Dₛδₛ/(kT) is the surface mobility (diffusivity times layer thickness over thermal energy). Fs is the magnitude of the remote wind force, which points along +z, the electron flow. r is the distance from the cylinder's axis or sphere's centre, th the angle from +z. The force is −∇U, with U = −Fs(r + a²/r)cos(th) for the cylinder and U = −Fs(r + a³/(2r²))cos(th) for the sphere. Round voids translate rigidly. For two spheres, each treated as isolated, a is the trailing sphere's radius, a2 the leading sphere's, and La and Lb the initial and final centre separations. All variables are positive.
-/

open Real

namespace DriftOfCylindricalAndSphericalVoids

/-- For the cylindrical void, the derivative of the wall area 2π·a·hh with respect to the radius, divided by that of the volume π·a²·hh, equals the curvature 1/a. -/
theorem cylinder_area_change_per_volume_change (a hh : ℝ) (ha : 0 < a) (hhh : 0 < hh) (hne : deriv (fun a ↦ π * a ^ 2 * hh) a ≠ 0) :
    deriv (fun a ↦ 2 * π * a * hh) a / deriv (fun a ↦ π * a ^ 2 * hh) a = 1 / a := by
  have hder1 : HasDerivAt (fun a ↦ 2 * π * a * hh) _ a :=
    ((hasDerivAt_id' _).const_mul (2 * π)).mul_const hh
  have hder2 : HasDerivAt (fun a ↦ π * a ^ 2 * hh) _ a :=
    (((hasDerivAt_id' _).fun_pow 2).const_mul π).mul_const hh
  rw [hder1.deriv, hder2.deriv]
  field_simp
  ring

/-- The disturbance term a²/r in the cylinder's potential has radial derivative −1 at the void surface r = a. -/
theorem cylinder_disturbance_radial_slope_at_surface (a : ℝ) (ha : 0 < a) :
    deriv (fun r ↦ a ^ 2 / r) a = -1 := by
  have hder : HasDerivAt (fun r ↦ a ^ 2 / r) _ a :=
    (hasDerivAt_const _ (a ^ 2)).fun_div (hasDerivAt_id' _) (by positivity)
  rw [hder.deriv]
  field_simp
  ring

/-- The disturbance term a³/(2r²) in the sphere's potential has radial derivative −1 at the void surface r = a. -/
theorem sphere_disturbance_radial_slope_at_surface (a : ℝ) (ha : 0 < a) :
    deriv (fun r ↦ a ^ 3 / (2 * r ^ 2)) a = -1 := by
  have hder : HasDerivAt (fun r ↦ a ^ 3 / (2 * r ^ 2)) _ a :=
    (hasDerivAt_const _ (a ^ 3)).fun_div (((hasDerivAt_id' _).fun_pow 2).const_mul 2) (by positivity)
  rw [hder.deriv]
  field_simp
  ring

/-- On the surface of the cylindrical void, the tangential wind force −(1/a)·∂U/∂th equals −2·Fs·sin(th). -/
theorem cylinder_surface_tangential_wind_force (a Fs th : ℝ) (ha : 0 < a) (hFs : 0 < Fs) (hth : 0 < th) :
    (-deriv (fun th ↦ (-Fs) * (a + a ^ 2 / a) * cos th) th) / a = (-2) * Fs * sin th := by
  have hder : HasDerivAt (fun th ↦ (-Fs) * (a + a ^ 2 / a) * cos th) _ th :=
    (hasDerivAt_id' _).cos.const_mul ((-Fs) * (a + a ^ 2 / a))
  rw [hder.deriv]
  field_simp
  ring

/-- On the surface of the spherical void, the tangential wind force −(1/a)·∂U/∂th equals −(3/2)·Fs·sin(th). -/
theorem sphere_surface_tangential_wind_force (a Fs th : ℝ) (ha : 0 < a) (hFs : 0 < Fs) (hth : 0 < th) :
    (-deriv (fun th ↦ (-Fs) * (a + a ^ 3 / (2 * a ^ 2)) * cos th) th) / a = (-(3 / 2)) * Fs * sin th := by
  have hder : HasDerivAt (fun th ↦ (-Fs) * (a + a ^ 3 / (2 * a ^ 2)) * cos th) _ th :=
    (hasDerivAt_id' _).cos.const_mul ((-Fs) * (a + a ^ 3 / (2 * a ^ 2)))
  rw [hder.deriv]
  field_simp
  ring

/-- The radial force derived from the sphere's disturbance potential −Fs·a³·cos(th)/(2r²) is −Fs·a³/(2r³) times 2·cos(th). -/
theorem sphere_force_disturbance_radial_component (r a Fs th : ℝ) (hr : 0 < r) (ha : 0 < a) (hFs : 0 < Fs) (hth : 0 < th) :
    -deriv (fun r ↦ (-Fs) * a ^ 3 * cos th / (2 * r ^ 2)) r = (-Fs) * a ^ 3 / (2 * r ^ 3) * 2 * cos th := by
  have hder : HasDerivAt (fun r ↦ (-Fs) * a ^ 3 * cos th / (2 * r ^ 2)) _ r :=
    (hasDerivAt_const _ ((-Fs) * a ^ 3 * cos th)).fun_div (((hasDerivAt_id' _).fun_pow 2).const_mul 2) (by positivity)
  rw [hder.deriv]
  field_simp
  ring

/-- The force in the direction of increasing th derived from the sphere's disturbance potential −Fs·a³·cos(th)/(2r²) is −Fs·a³/(2r³) times sin(th). -/
theorem sphere_force_disturbance_polar_component (r a Fs th : ℝ) (hr : 0 < r) (ha : 0 < a) (hFs : 0 < Fs) (hth : 0 < th) :
    (-deriv (fun th ↦ (-Fs) * a ^ 3 * cos th / (2 * r ^ 2)) th) / r = (-Fs) * a ^ 3 / (2 * r ^ 3) * sin th := by
  have hder : HasDerivAt (fun th ↦ (-Fs) * a ^ 3 * cos th / (2 * r ^ 2)) _ th :=
    ((hasDerivAt_id' _).cos.const_mul ((-Fs) * a ^ 3)).div_const (2 * r ^ 2)
  rw [hder.deriv]
  ring

/-- For the cylinder, the drift velocity given by volume balance, minus the equatorial length 2·hh over the cross-section 2·a·hh times the equatorial flux 2·Ms·Fs, equals −2·Ms·Fs/a. -/
theorem cylinder_drift_velocity_from_equatorial_flux (a Fs Ms hh : ℝ) (ha : 0 < a) (hFs : 0 < Fs) (hMs : 0 < Ms) (hhh : 0 < hh) :
    (-(2 * hh)) / (2 * a * hh) * 2 * Ms * Fs = (-2) * Ms * Fs / a := by
  field_simp

/-- For the sphere, the drift velocity given by volume balance, minus the equatorial length 2π·a over the cross-section π·a² times the equatorial flux (3/2)·Ms·Fs, equals −3·Ms·Fs/a. -/
theorem sphere_drift_velocity_from_equatorial_flux (a Fs Ms : ℝ) (ha : 0 < a) (hFs : 0 < Fs) (hMs : 0 < Ms) :
    (-(2 * π * a)) / (π * a ^ 2) * (3 / 2) * Ms * Fs = (-3) * Ms * Fs / a := by
  field_simp

/-- For two spheres of unequal radii, the approach time, the decrease in separation La − Lb divided by the closing rate 3·Ms·Fs/a − 3·Ms·Fs/a2, equals (La − Lb)·a·a2/(3·Ms·Fs·(a2 − a)). -/
theorem approach_time_of_two_unequal_spheres (a Fs Ms a2 La Lb : ℝ) (ha : 0 < a) (hFs : 0 < Fs) (hMs : 0 < Ms) (ha2 : 0 < a2)
    (hLa : 0 < La) (hLb : 0 < Lb) (hne : 3 * Ms * Fs / a - 3 * Ms * Fs / a2 ≠ 0)
    (hne1 : 3 * Ms * Fs * (a2 - a) ≠ 0) :
    (La - Lb) / (3 * Ms * Fs / a - 3 * Ms * Fs / a2) = (La - Lb) * a * a2 / (3 * Ms * Fs * (a2 - a)) := by
  field_simp

end DriftOfCylindricalAndSphericalVoids
